import Mathlib

/-!
# Shear waves in a Maxwell liquid: current spectrum and correlation function

A Maxwell liquid (density r, instantaneous shear modulus G, stress relaxation time ts, viscosity G·ts, volume Vb) is in equilibrium at thermal energy th = k_B·T. A shear velocity mode of wavenumber k is a damped oscillator with undamped angular frequency wt = k√(G/r) and damping rate Ga = 1/(2·ts); for wt > Ga it oscillates at angular frequency Om = √(wt² − Ga²). A white random stress with correlation 2Λδ(t − t′) drives it.

The following are taken as given. At angular frequency w, the velocity spectrum is k²Λ/(π·r²·ts²·D2), where D2 = (wt² − w²)² + w²/ts². The integral of 1/D2 over all w is π·ts/wt². The normalised spectrum is S = wt²/(π·ts·D2). The normalised velocity autocorrelation at time t ≥ 0 is C(t) = exp(−Ga·t)·(cos(Om·t) + (Ga/Om)·sin(Om·t)).

Pd denotes ((w − Om)² + Ga²)·((w + Om)² + Ga²).
-/

open Real

namespace ShearWavesInAMaxwellLiquid

/-- With the noise strength Λ = G·ts·th/Vb, the prefactor k²Λ/(π·r²·ts²) of the velocity spectrum times the factor π·ts/wt², where wt² = k²G/r, equals the equipartition variance th/(r·Vb). -/
theorem noise_strength_gives_equipartition_variance (k r G ts th Vb : ℝ) (hk : 0 < k) (hr : 0 < r) (hG : 0 < G) (hts : 0 < ts) (hth : 0 < th)
    (hVb : 0 < Vb) :
    k ^ 2 * (G * ts * th / Vb) / (π * r ^ 2 * ts ^ 2) * π * ts / (k ^ 2 * G / r) = th / (r * Vb) := by
  field_simp

/-- Completing the square in w² writes the denominator D2 of the spectrum as (w² − wt² + 1/(2·ts²))² plus the frequency-independent term (wt² − 1/(4·ts²))/ts². -/
theorem spectrum_denominator_completed_square (w ts wt D2 : ℝ) (hw : 0 < w) (hts : 0 < ts) (hwt : 0 < wt)
    (eD2 : D2 = (wt ^ 2 - w ^ 2) ^ 2 + w ^ 2 / ts ^ 2) :
    D2 = (w ^ 2 - wt ^ 2 + 1 / (2 * ts ^ 2)) ^ 2 + (wt ^ 2 - 1 / (4 * ts ^ 2)) / ts ^ 2 := by
  subst eD2
  ring

/-- For a propagating mode, with wt² = Om² + Ga² and ts = 1/(2·Ga), the normalised spectrum at positive frequency w equals 2·Ga·(Om² + Ga²)/(π·Pd). -/
theorem spectrum_in_pole_form (w Om Ga Pd : ℝ) (hw : 0 < w) (hOm : 0 < Om) (hGa : 0 < Ga)
    (hne : π * (1 / (2 * Ga)) * (((√(Om ^ 2 + Ga ^ 2)) ^ 2 - w ^ 2) ^ 2 + w ^ 2 / (1 / (2 * Ga)) ^ 2) ≠ 0)
    (hne1 : π * Pd ≠ 0) (ePd : Pd = ((w - Om) ^ 2 + Ga ^ 2) * ((w + Om) ^ 2 + Ga ^ 2)) :
    (√(Om ^ 2 + Ga ^ 2)) ^ 2 / (π * (1 / (2 * Ga)) * (((√(Om ^ 2 + Ga ^ 2)) ^ 2 - w ^ 2) ^ 2 + w ^ 2 / (1 / (2 * Ga)) ^ 2)) = 2 * Ga * (Om ^ 2 + Ga ^ 2) / (π * Pd) := by
  subst ePd
  field_simp
  rw [Real.sq_sqrt (by positivity)]
  ring

/-- For a propagating mode and positive w, the derivative of the spectrum's denominator Pd with respect to w is 4w·(w² − Om² + Ga²). -/
theorem pole_form_denominator_derivative (w Om Ga : ℝ) (hw : 0 < w) (hOm : 0 < Om) (hGa : 0 < Ga) :
    deriv (fun w ↦ ((w - Om) ^ 2 + Ga ^ 2) * ((w + Om) ^ 2 + Ga ^ 2)) w = 4 * w * (w ^ 2 - Om ^ 2 + Ga ^ 2) := by
  have hder : HasDerivAt (fun w ↦ ((w - Om) ^ 2 + Ga ^ 2) * ((w + Om) ^ 2 + Ga ^ 2)) _ w :=
    ((((hasDerivAt_id' _).sub_const Om).fun_pow 2).add_const (Ga ^ 2)).fun_mul ((((hasDerivAt_id' _).add_const Om).fun_pow 2).add_const (Ga ^ 2))
  rw [hder.deriv]
  ring

/-- For a propagating mode and t > 0, the time derivative of the velocity autocorrelation C(t) is −((Om² + Ga²)/Om)·exp(−Ga·t)·sin(Om·t). -/
theorem velocity_autocorrelation_time_derivative (Om Ga t : ℝ) (hOm : 0 < Om) (hGa : 0 < Ga) (ht : 0 < t) :
    deriv (fun t ↦ exp ((-Ga) * t) * (cos (Om * t) + Ga / Om * sin (Om * t))) t = (-(Om ^ 2 + Ga ^ 2)) / Om * exp ((-Ga) * t) * sin (Om * t) := by
  have hder : HasDerivAt (fun t ↦ exp ((-Ga) * t) * (cos (Om * t) + Ga / Om * sin (Om * t))) _ t :=
    ((hasDerivAt_id' _).const_mul (-Ga)).exp.fun_mul (((hasDerivAt_id' _).const_mul Om).cos.fun_add (((hasDerivAt_id' _).const_mul Om).sin.const_mul (Ga / Om)))
  rw [hder.deriv]
  field_simp
  ring

end ShearWavesInAMaxwellLiquid
